import Mathlib

/-!
# Kauzmann temperature and excess Gibbs energy of a supercooled liquid

A one-component substance at fixed pressure melts at the absolute temperature tm with molar entropy of melting sm, so its enthalpy of melting is tm·sm. Below tm the liquid is supercooled and in internal equilibrium. Excess quantities are liquid minus crystal values per mole at temperature tt. The excess heat capacity ΔCp equals cp at tm, and x = sm/cp. All these symbols are positive; log is the natural logarithm.

The Kauzmann temperature T_K is where the excess entropy, continued downward with a chosen law for ΔCp, vanishes. Integrating dH = T dS = Cp dT gives these premises. For the hyperbolic law ΔCp = K/tt with K = cp·tm, 1/T_K = 1/tm + sm/K. For the constant law ΔCp = cp, the excess enthalpy is H_ex = tm·sm − cp·(tm − tt) and the excess entropy is S_ex = sm − cp·log(tm/tt).
-/

open Real

namespace KauzmannTemperatureAndExcessGibbsEnergy

/-- With entropy of melting cp·x and K = cp·tm, the hyperbolic law's expression for the Kauzmann temperature, 1/(1/tm + cp·x/K), equals tm/(1 + x). -/
theorem hyperbolic_kauzmann_temperature_eq_tm_div_one_add_x (tm cp x : ℝ) (htm : 0 < tm) (hcp : 0 < cp) (hx : 0 < x) :
    1 / (1 / tm + cp * x / (cp * tm)) = tm / (1 + x) := by
  field_simp

/-- For a constant excess heat capacity cp, the derivative of the excess Gibbs energy H_ex − tt·S_ex with respect to the temperature tt is minus the excess entropy, −(sm − cp·log(tm/tt)). -/
theorem constant_law_deriv_excess_gibbs_eq_neg_excess_entropy (tt tm sm cp : ℝ) (htt : 0 < tt) (htm : 0 < tm) (hsm : 0 < sm) (hcp : 0 < cp) :
    deriv (fun tt ↦ tm * sm - cp * (tm - tt) - tt * (sm - cp * log (tm / tt))) tt = -(sm - cp * log (tm / tt)) := by
  have hder : HasDerivAt (fun tt ↦ tm * sm - cp * (tm - tt) - tt * (sm - cp * log (tm / tt))) _ tt :=
    ((((hasDerivAt_id' _).const_sub tm).const_mul cp).const_sub (tm * sm)).fun_sub ((hasDerivAt_id' _).fun_mul (((((hasDerivAt_const _ tm).fun_div (hasDerivAt_id' _) (by positivity)).log (by positivity)).const_mul cp).const_sub sm))
  rw [hder.deriv]
  field_simp
  ring

end KauzmannTemperatureAndExcessGibbsEnergy
